import Mathlib

/-!
# Volatility slope and mean ligand number for complexes with 0, 1 or 2 ligands

A solid S of constant activity a volatilises in the vapour of a ligand L through the equilibria S(s) + j L(g) ⇌ SLⱼ(g), here with j = 0, 1, 2. The temperature is constant and the vapour is ideal. x is the partial pressure of free ligand divided by the standard pressure p°, so x·d/dx is the derivative with respect to ln x. k0, k1, k2 are the equilibrium constants kⱼ, and SLⱼ has partial pressure p°·a·kⱼ·xʲ. With Z = k0 + k1·x + k2·x², the product a·Z is the total pressure of the complexes (including bare S, excluding free ligand) divided by p°. The fraction of complexes carrying j ligands is kⱼ·xʲ/Z. Weighted by these fractions, nb is the mean of j, m2 the mean of j², and vb the variance, the mean of (j − nb)². x, a and all kⱼ are positive.
-/

open Real

namespace VolatilitySlopeAndMeanLigandNumber

/-- At constant activity, the derivative of ln(a·Z), the logarithm of the reduced total pressure of the three complexes, with respect to ln x equals the mean ligand number nb. -/
theorem log_slope_of_volatility_eq_mean_ligand_number (x a k0 k1 k2 Z nb : ℝ) (hx : 0 < x) (ha : 0 < a) (hk0 : 0 < k0) (hk1 : 0 < k1)
    (hk2 : 0 < k2) (eZ : Z = k0 + k1 * x + k2 * x ^ 2)
    (enb : nb = (k1 * x + 2 * k2 * x ^ 2) / Z) :
    x * deriv (fun x ↦ log (a * (k0 + k1 * x + k2 * x ^ 2))) x = nb := by
  subst enb eZ
  have hder : HasDerivAt (fun x ↦ log (a * (k0 + k1 * x + k2 * x ^ 2))) _ x :=
    (((((hasDerivAt_id' _).const_mul k1).const_add k0).fun_add (((hasDerivAt_id' _).fun_pow 2).const_mul k2)).const_mul a).log (by positivity)
  rw [hder.deriv]
  field_simp
  ring

/-- The derivative of the fraction k1·x/Z of one-ligand complexes with respect to ln x equals that fraction times (1 − nb). -/
theorem one_ligand_fraction_deriv_wrt_log_pressure (x k0 k1 k2 Z nb : ℝ) (hx : 0 < x) (hk0 : 0 < k0) (hk1 : 0 < k1) (hk2 : 0 < k2)
    (eZ : Z = k0 + k1 * x + k2 * x ^ 2) (enb : nb = (k1 * x + 2 * k2 * x ^ 2) / Z) :
    x * deriv (fun x ↦ k1 * x / (k0 + k1 * x + k2 * x ^ 2)) x = k1 * x / Z * (1 - nb) := by
  subst enb eZ
  have hder : HasDerivAt (fun x ↦ k1 * x / (k0 + k1 * x + k2 * x ^ 2)) _ x :=
    ((hasDerivAt_id' _).const_mul k1).fun_div ((((hasDerivAt_id' _).const_mul k1).const_add k0).fun_add (((hasDerivAt_id' _).fun_pow 2).const_mul k2)) (by positivity)
  rw [hder.deriv]
  field_simp
  ring

/-- The variance of the ligand number over the three complexes equals the mean square ligand number minus the square of the mean. -/
theorem ligand_variance_eq_mean_square_sub_squared_mean (x k0 k1 k2 Z m2 nb vb : ℝ) (hx : 0 < x) (hk0 : 0 < k0) (hk1 : 0 < k1) (hk2 : 0 < k2)
    (eZ : Z = k0 + k1 * x + k2 * x ^ 2) (em2 : m2 = (k1 * x + 4 * k2 * x ^ 2) / Z)
    (enb : nb = (k1 * x + 2 * k2 * x ^ 2) / Z)
    (evb : vb = (k0 * nb ^ 2 + k1 * x * (1 - nb) ^ 2 + k2 * x ^ 2 * (2 - nb) ^ 2) / Z) :
    vb = m2 - nb ^ 2 := by
  subst evb enb em2 eZ
  field_simp
  ring

/-- For the combined reduced pressure a·Z + x of complexes and free ligand, the derivative of its logarithm with respect to ln x is the mean of nb and 1, weighted by a·Z and x respectively. -/
theorem log_slope_including_free_ligand_eq_weighted_mean (x a k0 k1 k2 Z nb : ℝ) (hx : 0 < x) (ha : 0 < a) (hk0 : 0 < k0) (hk1 : 0 < k1)
    (hk2 : 0 < k2) (eZ : Z = k0 + k1 * x + k2 * x ^ 2)
    (enb : nb = (k1 * x + 2 * k2 * x ^ 2) / Z) :
    x * deriv (fun x ↦ log (a * (k0 + k1 * x + k2 * x ^ 2) + x)) x = (nb * a * Z + x) / (a * Z + x) := by
  subst enb eZ
  have hder : HasDerivAt (fun x ↦ log (a * (k0 + k1 * x + k2 * x ^ 2) + x)) _ x :=
    ((((((hasDerivAt_id' _).const_mul k1).const_add k0).fun_add (((hasDerivAt_id' _).fun_pow 2).const_mul k2)).const_mul a).fun_add (hasDerivAt_id' _)).log (by positivity)
  rw [hder.deriv]
  field_simp
  ring

end VolatilitySlopeAndMeanLigandNumber
